import Mathlib

/-!
# Comparison-function coefficients for a boundary-layer error bound

Consider Ly = εy″ + a(x)y′ + b(x)y = 0 on [0,1], with prescribed boundary values and small ε > 0. The positive constants γ and β, written ga and be in the theorems, satisfy a ≥ 2γ and b ≤ β on [0,1]. The parameter is restricted to ε ≤ γ²/(2β), so ga^2/(2*be) is the largest allowed ε.

The error of the composite boundary-layer approximation is bounded using two comparison functions, w = exp(β(1−x)/γ) and u = exp(−γx/ε). Differentiation gives Lw/w = εβ²/γ² − aβ/γ + b and Lu/u = γ(γ−a)/ε + b. The theorems are algebraic identities for these two coefficients at the extreme allowed values a = 2γ, b = β and ε = γ²/(2β).
-/

open Real

namespace ComparisonFunctionCoefficientsForABoundary

/-- At a = 2γ, b = β and ε = γ²/(2β), the coefficient εβ²/γ² − aβ/γ + b of w in Lw equals −β/2. -/
theorem w_coefficient_at_extreme_values_eq_neg_half_beta (ga be : ℝ) (hga : 0 < ga) (hbe : 0 < be) :
    ga ^ 2 / (2 * be) * be ^ 2 / ga ^ 2 - 2 * ga * be / ga + be = (-be) / 2 := by
  field_simp
  ring

/-- At ε = γ²/(2β), the expression −γ²/ε + β, which is the coefficient of u in Lu for a = 2γ and b = β, equals −γ²/(2ε). -/
theorem u_coefficient_at_extreme_values_eq_neg_gamma_sq_over_two_epsilon (ga be : ℝ) (hga : 0 < ga) (hbe : 0 < be) :
    (-ga ^ 2) / (ga ^ 2 / (2 * be)) + be = (-ga ^ 2) / (2 * (ga ^ 2 / (2 * be))) := by
  field_simp
  ring

end ComparisonFunctionCoefficientsForABoundary
